import Mathlib

/-!
# Classical over-barrier electron capture: identities for the separated two-centre motion

In atomic units, an electron of energy En (nuclear repulsion excluded) moves classically in the Coulomb field of a core of charge 1 and a bare projectile of charge Q, a fixed distance D apart. With r₁, r₂ its distances from core and projectile, the motion separates in u = r₁+r₂−D and v = r₁−r₂+D, with momenta p_u, p_v and separation constant 2·D·bb. The angular momentum about the axis is zero. Between the nuclei on the axis, y = v/(2D) is the distance from the core divided by D.

For a small orbit around one centre, Za is that centre's charge, Zb the other's, k = √(−En/2) and t = 1/D. The sum ν of the two actions ∮p dx/(2π) is taken to first order in t: ν = Za/(2k) + [bb(Za+Zb−bb) + (Za−bb)(Zb−bb)]·t/(8k³).
-/

open Real

namespace ClassicalOverBarrierElectronCaptureIdentities

/-- The sum of u(2D+u) and v(2D−v) equals (u+v)(2D+u−v), which is 4r₁r₂. -/
theorem spheroidal_factors_sum_eq_distance_product (u v D : ℝ) (hu : 0 < u) (hv : 0 < v) (hD : 0 < D) :
    u * (2 * D + u) + v * (2 * D - v) = (u + v) * (2 * D + u - v) := by
  ring

/-- The partial-fraction form p_u² = En/2 + bb/u + (Q+1−bb)/(2D+u) satisfies the separated Hamilton–Jacobi equation U·p_u² − (Q+1)u − En·U/2 = 2·D·bb, where U = u(2D+u). -/
theorem partial_fraction_momentum_solves_separated_u_equation (u Q bb En D : ℝ) (hu : 0 < u) (hQ : 0 < Q) (hbb : 0 < bb) (hD : 0 < D) :
    u * (2 * D + u) * (En / 2 + bb / u + (Q + 1 - bb) / (2 * D + u)) - (Q + 1) * u - En * u * (2 * D + u) / 2 = 2 * D * bb := by
  field_simp
  ring

/-- The expression 1/y + Q/(1−y), which between the nuclei is −D times the potential energy on the axis, equals (1+√Q)² plus the term (1−(1+√Q)y)²/(y(1−y)). -/
theorem axial_coulomb_attraction_completed_square (Q y : ℝ) (hQ : 0 < Q) (hy : 0 < y) (hne : 1 - y ≠ 0) (hne1 : y * (1 - y) ≠ 0) :
    1 / y + Q / (1 - y) = (1 - (1 + √Q) * y) ^ 2 / (y * (1 - y)) + (1 + √Q) ^ 2 := by
  grind

/-- The numerator of the first-order term in the action sum ν equals the product of the charges Za·Zb, so bb drops out. -/
theorem action_correction_numerator_independent_of_separation_constant (bb Za Zb : ℝ) (hbb : 0 < bb) (hZa : 0 < Za) (hZb : 0 < Zb) :
    bb * (Za + Zb - bb) + (Za - bb) * (Zb - bb) = Za * Zb := by
  ring

/-- With ν = Za/(2k) + Za·Zb·t/(8k³), the derivative of the Bohr expression −Za²/(2ν²) with respect to the inverse distance t, at fixed k and at t = 0, equals the other centre's charge Zb. -/
theorem bohr_energy_slope_in_inverse_distance_eq_other_charge (k Za Zb : ℝ) (hk : 0 < k) (hZa : 0 < Za) (hZb : 0 < Zb)
    (hne : 2 * (Za / (2 * k) + Za * Zb * 0 / (8 * k ^ 3)) ^ 2 ≠ 0) :
    deriv (fun t ↦ (-Za ^ 2) / (2 * (Za / (2 * k) + Za * Zb * t / (8 * k ^ 3)) ^ 2)) 0 = Zb := by
  have hder : HasDerivAt (fun t ↦ (-Za ^ 2) / (2 * (Za / (2 * k) + Za * Zb * t / (8 * k ^ 3)) ^ 2)) _ 0 :=
    (hasDerivAt_const _ (-Za ^ 2)).fun_div ((((((hasDerivAt_id' _).const_mul (Za * Zb)).div_const (8 * k ^ 3)).const_add (Za / (2 * k))).fun_pow 2).const_mul 2) (by positivity)
  rw [hder.deriv]
  grind

end ClassicalOverBarrierElectronCaptureIdentities
